import Mathlib

/-!
# Spot offset on a split photodiode: derivatives of the inversion formula

A Gaussian light spot with 1/e² intensity radius w falls on a split photodiode. The two halves have equal efficiency, no gap between them, and together collect the whole spot. The spot centre lies at an offset b from the dividing line, positive to the right, and a stage shifts it by exactly +a or −a. The mean normalized difference of the photon counts, right minus left over total, is then erf(s) for the shift +a and erf(t) for the shift −a, with s = √2 (b + a)/w and t = √2 (b − a)/w. Solving for the offset in units of the shift gives b/a = (s + t)/(s − t). The derivatives of this ratio describe how small errors in s and t carry over to the inferred offset.
-/

open Real

namespace SpotOffsetOnASplitPhotodiode

/-- For s ≠ t, the derivative of the offset ratio b/a = (s + t)/(s − t) with respect to s, at fixed t, is −2t/(s − t)². -/
theorem deriv_offset_ratio_wrt_plus_shift_argument (s t : ℝ) (hne : s - t ≠ 0) (hne1 : (s - t) ^ 2 ≠ 0) :
    deriv (fun s ↦ (s + t) / (s - t)) s = (-2) * t / (s - t) ^ 2 := by
  have hder : HasDerivAt (fun s ↦ (s + t) / (s - t)) _ s :=
    ((hasDerivAt_id' _).add_const t).fun_div ((hasDerivAt_id' _).sub_const t) hne
  rw [hder.deriv]
  ring

/-- For s ≠ t, the derivative of the offset ratio b/a = (s + t)/(s − t) with respect to t, at fixed s, is 2s/(s − t)². -/
theorem deriv_offset_ratio_wrt_minus_shift_argument (s t : ℝ) (hne : s - t ≠ 0) (hne1 : (s - t) ^ 2 ≠ 0) :
    deriv (fun t ↦ (s + t) / (s - t)) t = 2 * s / (s - t) ^ 2 := by
  have hder : HasDerivAt (fun t ↦ (s + t) / (s - t)) _ t :=
    ((hasDerivAt_id' _).const_add s).fun_div ((hasDerivAt_id' _).const_sub s) hne
  rw [hder.deriv]
  ring

end SpotOffsetOnASplitPhotodiode
